import Mathlib

/-!
# Near-field heat transfer between two parallel surfaces: transmission and gap-shift sensitivity

Two parallel surfaces exchange heat across a vacuum gap. For propagating waves, u1 and v1 are the magnitudes of their reflection coefficients. A mode of angular frequency ω has the quantum w = ħω, and t = k_B·T is the thermal energy.

The total heat transfer coefficient is modelled as τ·B(d) + b. Here B(d), proportional to 1/d², is the upper bound on the radiative part at gap d, τ is the mean transmission, and b is a parallel path independent of the gap. Both τ and b are taken to be the same at the two nominal gaps D and 2·D, where the total coefficient is read as y and z. Bs is B(D), and s is a shift added to both gaps while the readings stay fixed. Solving the model at s = 0 gives τ = 4(y − z)/(3·Bs) and b = (4z − y)/3.
-/

open Real

namespace NearFieldHeatTransferBetweenTwo

/-- The product of the two factors "one minus reflectance" equals (1 − u1·v1)² minus the squared difference of the reflection magnitudes. -/
theorem one_sub_reflectance_product_eq_sq_sub_sq (u1 v1 : ℝ) :
    (1 - u1 ^ 2) * (1 - v1 ^ 2) = (1 - u1 * v1) ^ 2 - (u1 - v1) ^ 2 := by
  ring

/-- The derivative of the mean thermal energy of a mode, w/(exp(w/t) − 1), with respect to t is x²·eˣ/(eˣ − 1)² with x = w/t. -/
theorem deriv_mean_mode_energy_wrt_thermal_energy (w t : ℝ) (hw : 0 < w) (ht : 0 < t) (hne : exp (w / t) - 1 ≠ 0)
    (hne1 : (exp (w / t) - 1) ^ 2 ≠ 0) :
    deriv (fun t ↦ w / (exp (w / t) - 1)) t = (w / t) ^ 2 * exp (w / t) / (exp (w / t) - 1) ^ 2 := by
  have hder : HasDerivAt (fun t ↦ w / (exp (w / t) - 1)) _ t :=
    (hasDerivAt_const _ w).fun_div (((hasDerivAt_const _ w).fun_div (hasDerivAt_id' _) (by positivity)).exp.sub_const 1) hne
  rw [hder.deriv]
  ring

/-- The factor 1/(1/(D + s)² − 1/(2D + s)²), to which the inferred mean transmission is proportional at fixed readings, has the relative derivative 7/(3D) with respect to s at s = 0. -/
theorem relative_sensitivity_of_transmission_to_gap_shift (D : ℝ) (hD : 0 < D) (hne : 1 / (1 / (D + 0) ^ 2 - 1 / (2 * D + 0) ^ 2) ≠ 0)
    (hne1 : 1 / (D + 0) ^ 2 - 1 / (2 * D + 0) ^ 2 ≠ 0) (hne2 : (D + 0) ^ 2 ≠ 0)
    (hne3 : (2 * D + 0) ^ 2 ≠ 0) :
    deriv (fun s ↦ 1 / (1 / (D + s) ^ 2 - 1 / (2 * D + s) ^ 2)) 0 / (1 / (1 / (D + 0) ^ 2 - 1 / (2 * D + 0) ^ 2)) = 7 / (3 * D) := by
  have hder : HasDerivAt (fun s ↦ 1 / (1 / (D + s) ^ 2 - 1 / (2 * D + s) ^ 2)) _ 0 :=
    (hasDerivAt_const _ 1).fun_div (((hasDerivAt_const _ 1).fun_div (((hasDerivAt_id' _).const_add D).fun_pow 2) (by positivity)).fun_sub ((hasDerivAt_const _ 1).fun_div (((hasDerivAt_id' _).const_add (2 * D)).fun_pow 2) (by positivity))) (by positivity)
  rw [hder.deriv]
  grind

/-- At fixed readings, the derivative of the inferred parallel-path coefficient b with respect to the common gap shift s is −4(y − z)/(9D) at s = 0. -/
theorem deriv_parallel_path_wrt_gap_shift (y z D : ℝ) (hy : 0 < y) (hz : 0 < z) (hD : 0 < D) (hne : (D + 0) ^ 2 ≠ 0)
    (hne1 : 1 / (D + 0) ^ 2 - 1 / (2 * D + 0) ^ 2 ≠ 0) (hne2 : (2 * D + 0) ^ 2 ≠ 0) :
    deriv (fun s ↦ y - (y - z) * (1 / (1 / (D + s) ^ 2 - 1 / (2 * D + s) ^ 2)) / (D + s) ^ 2) 0 = (-4) * (y - z) / (9 * D) := by
  have hder : HasDerivAt (fun s ↦ y - (y - z) * (1 / (1 / (D + s) ^ 2 - 1 / (2 * D + s) ^ 2)) / (D + s) ^ 2) _ 0 :=
    ((((hasDerivAt_const _ 1).fun_div (((hasDerivAt_const _ 1).fun_div (((hasDerivAt_id' _).const_add D).fun_pow 2) (by positivity)).fun_sub ((hasDerivAt_const _ 1).fun_div (((hasDerivAt_id' _).const_add (2 * D)).fun_pow 2) (by positivity))) (by positivity)).const_mul (y - z)).fun_div (((hasDerivAt_id' _).const_add D).fun_pow 2) (by positivity)).const_sub y
  rw [hder.deriv]
  grind

/-- The squared partial derivatives of the inferred mean transmission with respect to the two readings add up to 32/(9·Bs²). -/
theorem sum_sq_transmission_sensitivities_to_readings (Bs y z : ℝ) (hBs : 0 < Bs) (hy : 0 < y) (hz : 0 < z) :
    (deriv (fun y ↦ 4 * (y - z) / (3 * Bs)) y) ^ 2 + (deriv (fun z ↦ 4 * (y - z) / (3 * Bs)) z) ^ 2 = 32 / (9 * Bs ^ 2) := by
  have hder1 : HasDerivAt (fun y ↦ 4 * (y - z) / (3 * Bs)) _ y :=
    (((hasDerivAt_id' _).sub_const z).const_mul 4).div_const (3 * Bs)
  have hder2 : HasDerivAt (fun z ↦ 4 * (y - z) / (3 * Bs)) _ z :=
    (((hasDerivAt_id' _).const_sub y).const_mul 4).div_const (3 * Bs)
  rw [hder1.deriv, hder2.deriv]
  ring

/-- The squared partial derivatives of the inferred parallel-path coefficient b with respect to the two readings add up to 17/9. -/
theorem sum_sq_parallel_path_sensitivities_to_readings (y z : ℝ) (hy : 0 < y) (hz : 0 < z) :
    (deriv (fun y ↦ (4 * z - y) / 3) y) ^ 2 + (deriv (fun z ↦ (4 * z - y) / 3) z) ^ 2 = 17 / 9 := by
  have hder1 : HasDerivAt (fun y ↦ (4 * z - y) / 3) _ y :=
    ((hasDerivAt_id' _).const_sub (4 * z)).div_const 3
  have hder2 : HasDerivAt (fun z ↦ (4 * z - y) / 3) _ z :=
    (((hasDerivAt_id' _).const_mul 4).sub_const y).div_const 3
  rw [hder1.deriv, hder2.deriv]
  ring

end NearFieldHeatTransferBetweenTwo
